import Mathlib

/-!
# Nucleation barrier of a solid deposited by a gas reaction

A gas reaction deposits a pure, incompressible solid at fixed temperature T and pressure. The gas is an ideal mixture, large enough that its composition stays constant. The solid has the molar volume v and the solid–gas interface energy g per area, which is independent of orientation and size. The driving energy per mole of solid is d = RT ln(K/Q) > 0, with the equilibrium constant K and the reaction quotient Q written for one mole of solid.

The work of forming a spherical nucleus is its area times g minus its volume times d/v. It is greatest at the critical radius 2gv/d, and its value there is the barrier. The number q is the radius of a nucleus divided by the critical radius.

For a spherical cap on a flat, rigid substrate, r is the radius of curvature and u the cosine of the contact angle, measured through the solid and given by Young's relation.
-/

open Real

namespace NucleationBarrierOfASolidDeposited

/-- The work of forming a spherical nucleus of the critical radius 2gv/d is 16πg³v²/(3d²). -/
theorem work_at_critical_radius (g v d : ℝ) (hg : 0 < g) (hv : 0 < v) (hd : 0 < d) :
    4 * π * (2 * g * v / d) ^ 2 * g - 4 * π * (2 * g * v / d) ^ 3 * d / (3 * v) = 16 * π * g ^ 3 * v ^ 2 / (3 * d ^ 2) := by
  field_simp
  ring

/-- The work of forming a spherical nucleus of q times the critical radius is 3q² − 2q³ times the barrier 16πg³v²/(3d²). -/
theorem work_at_multiple_of_critical_radius (g v d q : ℝ) (hg : 0 < g) (hv : 0 < v) (hd : 0 < d) (hq : 0 < q) :
    4 * π * (q * 2 * g * v / d) ^ 2 * g - 4 * π * (q * 2 * g * v / d) ^ 3 * d / (3 * v) = (3 * q ^ 2 - 2 * q ^ 3) * 16 * π * g ^ 3 * v ^ 2 / (3 * d ^ 2) := by
  field_simp
  ring

/-- The derivative of the barrier with respect to the driving energy d is minus the number of moles of solid in the critical spherical nucleus. -/
theorem deriv_barrier_driving_energy (g v d : ℝ) (hg : 0 < g) (hv : 0 < v) (hd : 0 < d) :
    deriv (fun d ↦ 16 * π * g ^ 3 * v ^ 2 / (3 * d ^ 2)) d = (-4) * π * (2 * g * v / d) ^ 3 / (3 * v) := by
  have hder : HasDerivAt (fun d ↦ 16 * π * g ^ 3 * v ^ 2 / (3 * d ^ 2)) _ d :=
    (hasDerivAt_const _ (16 * π * g ^ 3 * v ^ 2)).fun_div (((hasDerivAt_id' _).fun_pow 2).const_mul 3) (by positivity)
  rw [hder.deriv]
  field_simp
  ring

/-- The derivative of the barrier with respect to the interface energy g is the surface area of the critical spherical nucleus. -/
theorem deriv_barrier_interface_energy (g v d : ℝ) (hg : 0 < g) (hv : 0 < v) (hd : 0 < d) :
    deriv (fun g ↦ 16 * π * g ^ 3 * v ^ 2 / (3 * d ^ 2)) g = 4 * π * (2 * g * v / d) ^ 2 := by
  have hder : HasDerivAt (fun g ↦ 16 * π * g ^ 3 * v ^ 2 / (3 * d ^ 2)) _ g :=
    ((((hasDerivAt_id' _).fun_pow 3).const_mul (16 * π)).mul_const (v ^ 2)).div_const (3 * d ^ 2)
  rw [hder.deriv]
  ring

/-- For an acute contact angle, the interface energy of the cap relative to the bare substrate is that of a full sphere of radius r times (1 − u)²(2 + u)/4. -/
theorem cap_interface_energy_eq_sphere_mul_factor (r g u : ℝ) (hr : 0 < r) (hg : 0 < g) (hu : 0 < u) :
    π * r ^ 2 * g * (2 * (1 - u) - u * (1 - u ^ 2)) = 4 * π * r ^ 2 * g * (1 - u) ^ 2 * (2 + u) / 4 := by
  ring

end NucleationBarrierOfASolidDeposited
